import Mathlib

/-!
# Kinetic and potential parts of an exponential repulsion between two atoms

Two atoms have fixed nuclei a distance R apart. Their nonrelativistic electrons are in a bound eigenstate, and all forces are Coulomb forces. The interaction energy ΔE, measured from the separated atoms, is the sum of an electronic kinetic part ΔT and a potential part ΔV, which includes the nuclear repulsion. The virial theorem, taken here as a premise, gives ΔT = −d(R·ΔE)/dR and ΔV = (1/R)·d(R²·ΔE)/dR. The steepness of the curve is defined as s = −R·(dΔE/dR)/ΔE.

The theorems evaluate these three expressions for a repulsive wall ΔE = Aw·exp(−b·R). Here Aw > 0 is the amplitude of the wall, b > 0 is its decay constant (an inverse length), and Eexp is the value of ΔE at the distance R > 0. Atomic units are used.
-/

open Real

namespace KineticAndPotentialPartsOfAn

/-- For the exponential repulsion, the steepness −R·(dΔE/dR)/ΔE equals b·R. -/
theorem exponential_repulsion_steepness (R Aw b Eexp : ℝ) (hR : 0 < R) (hAw : 0 < Aw) (hb : 0 < b)
    (eEexp : Eexp = Aw * exp ((-b) * R)) :
    (-R) * deriv (fun R ↦ Aw * exp ((-b) * R)) R / Eexp = b * R := by
  subst eEexp
  have hder : HasDerivAt (fun R ↦ Aw * exp ((-b) * R)) _ R :=
    ((hasDerivAt_id' _).const_mul (-b)).exp.const_mul Aw
  rw [hder.deriv]
  field_simp

/-- For the exponential repulsion, the virial expression −d(R·ΔE)/dR for the kinetic part equals (b·R − 1) times the interaction energy. -/
theorem exponential_repulsion_kinetic_part (R Aw b Eexp : ℝ) (hR : 0 < R) (hAw : 0 < Aw) (hb : 0 < b)
    (eEexp : Eexp = Aw * exp ((-b) * R)) :
    -deriv (fun R ↦ R * (Aw * exp ((-b) * R))) R = (b * R - 1) * Eexp := by
  subst eEexp
  have hder : HasDerivAt (fun R ↦ R * (Aw * exp ((-b) * R))) _ R :=
    (hasDerivAt_id' _).fun_mul (((hasDerivAt_id' _).const_mul (-b)).exp.const_mul Aw)
  rw [hder.deriv]
  ring

/-- For the exponential repulsion, the virial expression (1/R)·d(R²·ΔE)/dR for the potential part equals (2 − b·R) times the interaction energy. -/
theorem exponential_repulsion_potential_part (R Aw b Eexp : ℝ) (hR : 0 < R) (hAw : 0 < Aw) (hb : 0 < b)
    (eEexp : Eexp = Aw * exp ((-b) * R)) :
    deriv (fun R ↦ R ^ 2 * (Aw * exp ((-b) * R))) R / R = (2 - b * R) * Eexp := by
  subst eEexp
  have hder : HasDerivAt (fun R ↦ R ^ 2 * (Aw * exp ((-b) * R))) _ R :=
    ((hasDerivAt_id' _).fun_pow 2).fun_mul (((hasDerivAt_id' _).const_mul (-b)).exp.const_mul Aw)
  rw [hder.deriv]
  field_simp
  ring

end KineticAndPotentialPartsOfAn
